import Mathlib

/-!
# Supply voltage and mean energy per packet in a router that retransmits late packets

An on-chip router forwards packets at a fixed clock period and supply voltage V. Forwarding one packet draws the energy C·V² from the supply, where C is the effective capacitance charged. A packet arrives late with probability p = exp(−(V − V0)/v), for V ≥ V0. Here V0 is the supply voltage at which the exponential equals 1, and v is the voltage increase that lowers p by a factor e. Every late packet is detected and retransmitted at the same supply voltage, and the second transfer arrives on time. The total cost of one such recovery is r, counted in forwarding operations. The mean energy per delivered packet is then C·V²·(1 + r·p). C, r, V0 and v do not depend on V.
-/

open Real

namespace SupplyVoltageAndMeanEnergyPer

/-- The derivative of the mean energy per delivered packet with respect to the supply voltage V is (C·V/v)·(2v − r·p·(V − 2v)), where p is the late-arrival probability at V. -/
theorem deriv_mean_energy_per_packet (V v r V0 C : ℝ) (hV : 0 < V) (hv : 0 < v) (hr : 0 < r) (hV0 : 0 < V0) (hC : 0 < C) :
    deriv (fun V ↦ C * V ^ 2 * (1 + r * exp ((-(V - V0)) / v))) V = C * V / v * (2 * v - r * exp ((-(V - V0)) / v) * (V - 2 * v)) := by
  have hder : HasDerivAt (fun V ↦ C * V ^ 2 * (1 + r * exp ((-(V - V0)) / v))) _ V :=
    (((hasDerivAt_id' _).fun_pow 2).const_mul C).fun_mul (((((hasDerivAt_id' _).sub_const V0).fun_neg.div_const v).exp.const_mul r).const_add 1)
  rw [hder.deriv]
  field_simp
  ring

/-- The term r·p·(V − 2v), which is subtracted from 2v in the slope of the mean energy, has the derivative r·p·(3v − V)/v with respect to the supply voltage V. -/
theorem deriv_recovery_term_of_energy_slope (V v r V0 : ℝ) (hV : 0 < V) (hv : 0 < v) (hr : 0 < r) (hV0 : 0 < V0) :
    deriv (fun V ↦ r * exp ((-(V - V0)) / v) * (V - 2 * v)) V = r * exp ((-(V - V0)) / v) * (3 * v - V) / v := by
  have hder : HasDerivAt (fun V ↦ r * exp ((-(V - V0)) / v) * (V - 2 * v)) _ V :=
    ((((hasDerivAt_id' _).sub_const V0).fun_neg.div_const v).exp.const_mul r).fun_mul ((hasDerivAt_id' _).sub_const (2 * v))
  rw [hder.deriv]
  field_simp
  ring

end SupplyVoltageAndMeanEnergyPer
